import Mathlib

/-!
# Methyl tilt moments in vibrational sum-frequency generation

Sum-frequency generation probes the symmetric stretch of identical, independent methyl groups (C₃ᵥ symmetry, electric-dipole coupling, nonresonant visible field) on an azimuthally isotropic surface. With θ the tilt of the methyl axis c from the normal z, m1 = ⟨cosθ⟩, m3 = ⟨cos³θ⟩ and Dd = m3/m1. Rr = β_aac/β_ccc is the hyperpolarizability ratio. In units of Nβ_ccc (N groups per area), these susceptibility components are taken as premises:

χ_xxz = [(1+Rr)·m1 − (1−Rr)·m3]/2,
χ_xzx = (1−Rr)(m1−m3)/2,
χ_zzz = Rr·m1 + (1−Rr)·m3.

Hence q = χ_xzx/χ_xxz = (1−Rr)(1−Dd)/[1+Rr−(1−Rr)·Dd].

To model broadening, all groups start at one tilt θ₀, with u0 = cosθ₀. The distribution f of u = cosθ then diffuses over the sphere according to ∂f/∂tau = ∂/∂u[(1−u²)∂f/∂u], where tau is a dimensionless width parameter. The resulting equation d(Dd)/d(tau) = 6−10·Dd is taken as given.
-/

open Real

namespace MethylTiltMomentsInVibrationalSum

/-- For positive Rr and Dd and nonzero denominators, inserting the susceptibility ratio q = χ_xzx/χ_xxz into [(1−Rr) − q(1+Rr)]/[(1−Rr)(1−q)] returns the moment ratio Dd. -/
theorem moment_ratio_from_susceptibility_ratio (Rr Dd : ℝ) (hRr : 0 < Rr) (hDd : 0 < Dd)
    (hne : (1 - Rr) * (1 - (1 - Rr) * (1 - Dd) / (1 + Rr - (1 - Rr) * Dd)) ≠ 0)
    (hne1 : 1 + Rr - (1 - Rr) * Dd ≠ 0) :
    (1 - Rr - (1 + Rr) * (1 - Rr) * (1 - Dd) / (1 + Rr - (1 - Rr) * Dd)) / ((1 - Rr) * (1 - (1 - Rr) * (1 - Dd) / (1 + Rr - (1 - Rr) * Dd))) = Dd := by
  grind

/-- For positive Rr, m1 and m3, the combination χ_zzz + 2χ_xxz equals (1 + 2Rr)⟨cosθ⟩ in units of Nβ_ccc. The terms in ⟨cos³θ⟩ cancel. -/
theorem chi_zzz_add_two_chi_xxz_eq_scaled_mean_cos (Rr m1 m3 : ℝ) (hRr : 0 < Rr) (hm1 : 0 < m1) (hm3 : 0 < m3) :
    Rr * m1 + (1 - Rr) * m3 + (1 + Rr) * m1 - (1 - Rr) * m3 = (1 + 2 * Rr) * m1 := by
  ring

/-- For positive Rr, m1 and m3, the combination χ_zzz + 2χ_xzx equals ⟨cosθ⟩ in units of Nβ_ccc. Both the hyperpolarizability ratio and ⟨cos³θ⟩ drop out. -/
theorem chi_zzz_add_two_chi_xzx_eq_mean_cos (Rr m1 m3 : ℝ) (hRr : 0 < Rr) (hm1 : 0 < m1) (hm3 : 0 < m3) :
    Rr * m1 + (1 - Rr) * m3 + (1 - Rr) * (m1 - m3) = m1 := by
  ring

/-- For positive tau and u0, the moment ratio Dd(tau) = 3/5 + (u0² − 3/5)·exp(−10·tau) satisfies the broadening equation d(Dd)/d(tau) = 6 − 10·Dd. -/
theorem broadened_moment_ratio_solves_relaxation_equation (tau u0 : ℝ) (htau : 0 < tau) (hu0 : 0 < u0) :
    deriv (fun tau ↦ 3 / 5 + (u0 ^ 2 - 3 / 5) * exp ((-10) * tau)) tau = 6 - 10 * (3 / 5 + (u0 ^ 2 - 3 / 5) * exp ((-10) * tau)) := by
  have hder : HasDerivAt (fun tau ↦ 3 / 5 + (u0 ^ 2 - 3 / 5) * exp ((-10) * tau)) _ tau :=
    (((hasDerivAt_id' _).const_mul (-10)).exp.const_mul (u0 ^ 2 - 3 / 5)).const_add (3 / 5)
  rw [hder.deriv]
  ring

end MethylTiltMomentsInVibrationalSum
